# The trapezoidal step of nonzero length between Hermitian $H_0$ and $H_1$ is unitary exactly when $H_0^2 = H_1^2$

## States, Hamiltonians and the step matrix

A state is a column vector $\psi$ with complex components $\psi_i$, where $i$ runs over a finite set labelling an orthonormal basis. The inner product $\langle x, y\rangle = \sum_i \overline{x_i}\, y_i$ is antilinear in the first slot, and the total probability is $\|\psi\|^2 = \sum_i |\psi_i|^2$, equal to $1$ for a normalised state. The adjoint $A^\dagger$ is the conjugate transpose. With $\hbar = 1$ the Schrödinger equation reads $i\,\dot\psi = H(t)\psi$.

Take one time step of real length $\tau$, with $H_0$ the Hamiltonian at its start and $H_1$ at its end. Both are Hermitian, as for a closed system with real energies; complex absorbing potentials are excluded. The trapezoidal rule replaces the integral of $-iH(t)\psi(t)$ over the step by $\tau$ times the mean of its two endpoint values, so the new state $\psi'$ obeys
$$\psi' = \psi - \frac{i\tau}{2}\left(H_0\psi + H_1\psi'\right).$$
Define, for any matrix $H$, the implicit and explicit factors
$$P(H) = 1 + \frac{i\tau}{2}H, \qquad M(H) = 1 - \frac{i\tau}{2}H,$$
and abbreviate $P_k = P(H_k)$, $M_k = M(H_k)$ for $k = 0, 1$. Collecting terms gives $P_1\psi' = M_0\psi$, that is $\psi' = U\psi$ with $U = P_1^{-1}M_0$. For $H_0 = H_1$ this is the Cayley form of the Crank–Nicolson step.

## The condition $H_0^2 = H_1^2$

For Hermitian $H_0$, $H_1$ and $\tau \neq 0$, three statements are equivalent: $U$ is unitary; $H_0^2 = H_1^2$; and $\|U\psi\|^2 = \|\psi\|^2$ for every $\psi$. The condition $\tau \ne 0$ says that time advances, forwards or backwards; at $\tau = 0$ the step is the identity whatever the Hamiltonians are. The exact evolution of a driven closed system conserves probability, whereas this discretisation, for a linear equation in a finite orthonormal basis, changes the norm of some state whenever the squared Hamiltonian differs between the two ends of the step. The claim concerns some state, and individual states may still keep their norm.

## Invertibility of the implicit factor

For Hermitian $H$ and real $\tau$, conjugation flips the sign of $i\tau/2$ and leaves $H$ alone, so $P(H)^\dagger = M(H)$ and $M(H)^\dagger = P(H)$. Multiplying out, the terms linear in $H$ cancel and $-(i\tau/2)^2 = (\tau/2)^2$, so
$$P(H)M(H) = M(H)P(H) = 1 + \left(\tfrac{\tau}{2}\right)^2 H^2 .$$
With $B = (\tau/2)H_1$ this gives $M_1P_1 = 1 + B^\dagger B$. For $v \neq 0$, $\langle v, (1 + B^\dagger B)v\rangle = \|v\|^2 + \|Bv\|^2 > 0$, so the product is positive definite and invertible. Then $\det M_1 \det P_1 \neq 0$, hence $P_1$ is invertible for every real $\tau$, and $P_1U = M_0$.

## The unitarity defect

The adjoint of $P_1U = M_0$ is $U^\dagger M_1 = P_0$. Therefore
$$P_1\,(UU^\dagger - 1)\,M_1 = (P_1U)(U^\dagger M_1) - P_1M_1 = M_0P_0 - P_1M_1 = \left(\tfrac{\tau}{2}\right)^2\left(H_0^2 - H_1^2\right).$$
Both $P_1$ and $M_1 = P_1^\dagger$ are invertible, so the left side vanishes exactly when $UU^\dagger = 1$. For $\tau \neq 0$ the right side vanishes exactly when $H_0^2 = H_1^2$. For a square matrix of finite size $UU^\dagger = 1$ and $U^\dagger U = 1$ imply each other, so either one characterises unitarity.

## Probability balance and polarisation

For any matrix $A$, $\|A\psi\|^2 = \langle\psi, A^\dagger A\psi\rangle$. Apply this to both sides of $P_1\psi' = M_0\psi$, using $P_1^\dagger P_1 = 1 + (\tau/2)^2H_1^2$, $M_0^\dagger M_0 = 1 + (\tau/2)^2H_0^2$ and $\langle\phi, H^2\phi\rangle = \|H\phi\|^2$ for Hermitian $H$ and any vector $\phi$:
$$\|\psi'\|^2 + \left(\tfrac{\tau}{2}\right)^2\|H_1\psi'\|^2 = \|\psi\|^2 + \left(\tfrac{\tau}{2}\right)^2\|H_0\psi\|^2 .$$
A normalised state thus ends with probability $1 + (\tau/2)^2\left(\|H_0\psi\|^2 - \|H_1\psi'\|^2\right)$.

If $U^\dagger U = 1$, then $\|U\psi\|^2 = \langle\psi,\psi\rangle$ for all $\psi$. Conversely, suppose every norm is conserved, and set $A = U^\dagger U - 1$ and $q(\phi) = \langle\phi, A\phi\rangle$, which then vanishes identically. For vectors $x$, $y$,
$$q(x+y) = q(x) + q(y) + \langle x, Ay\rangle + \langle y, Ax\rangle,$$
$$q(x+iy) = q(x) + q(y) + i\langle x, Ay\rangle - i\langle y, Ax\rangle,$$
and so
$$\langle x, Ay\rangle = \tfrac12 q(x+y) - \tfrac{i}{2}q(x+iy) - \tfrac{1-i}{2}\left(q(x) + q(y)\right) = 0 .$$
Choosing $y = e_j$, the $j$-th basis vector, and $x = Ae_j$ gives $\|Ae_j\|^2 = 0$, so every column of $A$ is zero and $U$ is unitary.

## Averaged Hamiltonian and two-level examples

If $\bar H = (H_0 + H_1)/2$ is used in both factors, the condition reads $\bar H^2 = \bar H^2$ with $\bar H$ Hermitian, and $P(\bar H)^{-1}M(\bar H)$ is unitary.

For two levels take the Pauli matrices $\sigma_z = \mathrm{diag}(1,-1)$ and $\sigma_x$, with zeros on the diagonal and ones off it. Since $\sigma_z^2 = \sigma_x^2 = 1$, the step from $\sigma_z$ to $\sigma_x$ is unitary although the Hamiltonian changes. This depends on the zero of energy: adding the same real constant $c \neq 0$ to both gives $(\sigma_z + c)^2 - (\sigma_x + c)^2 = 2c(\sigma_z - \sigma_x) \neq 0$, and for $\tau \neq 0$ the step is then no longer unitary. For a real drive amplitude $\varepsilon$ switched on during the step, the Pauli matrices anticommute and $(\sigma_z + \varepsilon\sigma_x)^2 = (1 + \varepsilon^2)\,1$, so the step from $\sigma_z$ to $\sigma_z + \varepsilon\sigma_x$ is, for $\tau \neq 0$, unitary only when $\varepsilon = 0$. Inserting these squares in the balance law gives, for a normalised state,
$$\|\psi'\|^2 = \frac{1 + (\tau/2)^2}{1 + (\tau/2)^2(1 + \varepsilon^2)} .$$

## The step inside a propagation loop

A program need not form $P_1^{-1}$: it can apply the explicit factor and solve a linear system. With NumPy arrays, `I` the identity matrix:

```python
rhs = psi - 0.5j * tau * (H0 @ psi)
psi = np.linalg.solve(I + 0.5j * tau * H1, rhs)
```

Passing `0.5 * (H0 + H1)` in place of both `H0` and `H1` gives the averaged step, which is unitary in exact arithmetic. With endpoint evaluation a quantity that tests the linear solves is $\|\psi\|^2 + (\tau/2)^2\|H\psi\|^2$, with $H$ the Hamiltonian at the current time. At fixed $\tau$, where the $H_1$ of one step is the $H_0$ of the next, chaining the balance law shows that this quantity stays constant along the whole run in exact arithmetic. This holds however large $\tau$ is, so its constancy does not show that the time step is short enough. The chaining over many steps, the shift of the energy zero and the explicit two-level probability above are consequences drawn in prose, not theorems of the Lean code below.

## The trapezoidal step in Lean

```lean
import Mathlib

open Matrix
open scoped ComplexOrder

namespace TrapezoidalPropagator

noncomputable section

variable {n : Type*} [Fintype n] [DecidableEq n]

/-- The implicit factor `1 + iτH/2` of the trapezoidal rule. -/
def implicitFactor (τ : ℝ) (H : Matrix n n ℂ) : Matrix n n ℂ :=
  1 + (Complex.I * ((τ : ℂ) / 2)) • H

/-- The explicit factor `1 - iτH/2` of the trapezoidal rule. -/
def explicitFactor (τ : ℝ) (H : Matrix n n ℂ) : Matrix n n ℂ :=
  1 - (Complex.I * ((τ : ℂ) / 2)) • H

/-- The trapezoidal step `(1 + iτH₁/2)⁻¹ (1 - iτH₀/2)` with Hamiltonian `H₀` at the start
and `H₁` at the end of the time step. -/
def step (τ : ℝ) (H₀ H₁ : Matrix n n ℂ) : Matrix n n ℂ :=
  (implicitFactor τ H₁)⁻¹ * explicitFactor τ H₀

/-- The total probability `∑ |ψᵢ|²` of a state vector. -/
def prob (ψ : n → ℂ) : ℝ := ∑ i, ‖ψ i‖ ^ 2

/-- The Pauli matrix `σx`. -/
def σx : Matrix (Fin 2) (Fin 2) ℂ := !![0, 1; 1, 0]

/-- The Pauli matrix `σz`. -/
def σz : Matrix (Fin 2) (Fin 2) ℂ := !![1, 0; 0, -1]

omit [Fintype n] in
/-- For Hermitian `H` the implicit and explicit factors are adjoints of each other. -/
theorem factor_adjoint (τ : ℝ) {H : Matrix n n ℂ} (hH : H.IsHermitian) :
    (implicitFactor τ H)ᴴ = explicitFactor τ H ∧
      (explicitFactor τ H)ᴴ = implicitFactor τ H := by
  have hs : star (Complex.I * ((τ : ℂ) / 2)) = -(Complex.I * ((τ : ℂ) / 2)) := by
    apply Complex.ext <;> simp
  have h : (implicitFactor τ H)ᴴ = explicitFactor τ H := by
    rw [implicitFactor, explicitFactor, conjTranspose_add, conjTranspose_one,
      conjTranspose_smul, hH.eq, hs, neg_smul, sub_eq_add_neg]
  exact ⟨h, by rw [← h, conjTranspose_conjTranspose]⟩

/-- The product of the two factors, in either order, is `1 + (τ/2)² H²`. -/
theorem factor_mul (τ : ℝ) (H : Matrix n n ℂ) :
    implicitFactor τ H * explicitFactor τ H = 1 + ((τ : ℂ) / 2) ^ 2 • H ^ 2 ∧
      explicitFactor τ H * implicitFactor τ H = 1 + ((τ : ℂ) / 2) ^ 2 • H ^ 2 := by
  have hc : Complex.I * ((τ : ℂ) / 2) * (Complex.I * ((τ : ℂ) / 2)) = -(((τ : ℂ) / 2) ^ 2) := by
    linear_combination ((τ : ℂ) / 2) ^ 2 * Complex.I_sq
  rw [pow_two H]
  constructor <;>
  · simp only [implicitFactor, explicitFactor, add_mul, mul_add, sub_mul, mul_sub, mul_one,
      one_mul, smul_mul_assoc, mul_smul_comm, smul_sub, smul_add, smul_smul, hc]
    module

/-- For Hermitian `H₁` the implicit factor is invertible, and the step `U` solves
`(1 + iτH₁/2) U = 1 - iτH₀/2`. -/
theorem step_wellDefined (τ : ℝ) (H₀ : Matrix n n ℂ) {H₁ : Matrix n n ℂ}
    (h₁ : H₁.IsHermitian) :
    IsUnit (implicitFactor τ H₁) ∧
      implicitFactor τ H₁ * step τ H₀ H₁ = explicitFactor τ H₀ := by
  have hs : star ((τ : ℂ) / 2) = (τ : ℂ) / 2 := by
    apply Complex.ext <;> simp
  -- the product of the factors is `1 + B†B`, which is positive definite
  have he : explicitFactor τ H₁ * implicitFactor τ H₁
      = 1 + (((τ : ℂ) / 2) • H₁)ᴴ * (((τ : ℂ) / 2) • H₁) := by
    rw [(factor_mul τ H₁).2, conjTranspose_smul, h₁.eq, hs, smul_mul_assoc, mul_smul_comm,
      smul_smul]
    simp only [pow_two]
  have hp : (explicitFactor τ H₁ * implicitFactor τ H₁).PosDef := by
    rw [he]
    exact Matrix.PosDef.one.add_posSemidef (posSemidef_conjTranspose_mul_self _)
  have hu := hp.isUnit
  rw [Matrix.isUnit_iff_isUnit_det, det_mul] at hu
  have hd : IsUnit (implicitFactor τ H₁).det := isUnit_of_mul_isUnit_right hu
  refine ⟨(Matrix.isUnit_iff_isUnit_det _).2 hd, ?_⟩
  rw [step, ← mul_assoc, mul_nonsing_inv _ hd, one_mul]

/-- For Hermitian `H₀`, `H₁`, the exact unitarity defect of the step `U`: `(1 + iτH₁/2)(UU† - 1)(1 -
iτH₁/2) = (τ/2)² (H₀² - H₁²)`. -/
theorem unitarity_defect (τ : ℝ) {H₀ H₁ : Matrix n n ℂ}
    (h₀ : H₀.IsHermitian) (h₁ : H₁.IsHermitian) :
    implicitFactor τ H₁ * (step τ H₀ H₁ * (step τ H₀ H₁)ᴴ - 1) * explicitFactor τ H₁
      = ((τ : ℂ) / 2) ^ 2 • (H₀ ^ 2 - H₁ ^ 2) := by
  have hU := (step_wellDefined τ H₀ h₁).2
  -- adjoint of the defining equation
  have hU' : (step τ H₀ H₁)ᴴ * explicitFactor τ H₁ = implicitFactor τ H₀ := by
    rw [← (factor_adjoint τ h₁).1, ← conjTranspose_mul, hU, (factor_adjoint τ h₀).2]
  calc _ = (implicitFactor τ H₁ * step τ H₀ H₁) * ((step τ H₀ H₁)ᴴ * explicitFactor τ H₁)
        - implicitFactor τ H₁ * explicitFactor τ H₁ := by noncomm_ring
    _ = _ := by
      rw [hU, hU', (factor_mul τ H₀).2, (factor_mul τ H₁).1, smul_sub]
      abel

/-- For Hermitian `H₀`, `H₁` and `τ ≠ 0` the trapezoidal step is unitary if and only if
`H₀² = H₁²`. -/
theorem step_unitary_iff {τ : ℝ} (hτ : τ ≠ 0) {H₀ H₁ : Matrix n n ℂ}
    (h₀ : H₀.IsHermitian) (h₁ : H₁.IsHermitian) :
    step τ H₀ H₁ ∈ Matrix.unitaryGroup n ℂ ↔ H₀ ^ 2 = H₁ ^ 2 := by
  have hP := (step_wellDefined τ H₀ h₁).1
  have hM : IsUnit (explicitFactor τ H₁) := by
    rw [← (factor_adjoint τ h₁).1, ← star_eq_conjTranspose]
    exact hP.star
  have hc : ((τ : ℂ) / 2) ^ 2 ≠ 0 :=
    pow_ne_zero 2 (div_ne_zero (Complex.ofReal_ne_zero.2 hτ) two_ne_zero)
  -- cancel the invertible factors around the defect
  rw [mem_unitaryGroup_iff, star_eq_conjTranspose, ← sub_eq_zero, ← hP.mul_right_eq_zero,
    ← hM.mul_left_eq_zero, unitarity_defect τ h₀ h₁, smul_eq_zero, sub_eq_zero]
  exact or_iff_right hc

omit [DecidableEq n] in
/-- The total probability of `Aψ` is `⟨ψ, A†A ψ⟩`. -/
theorem prob_mulVec (A : Matrix n n ℂ) (ψ : n → ℂ) :
    (prob (A *ᵥ ψ) : ℂ) = star ψ ⬝ᵥ (Aᴴ * A) *ᵥ ψ := by
  have h : ∀ v : n → ℂ, (prob v : ℂ) = star v ⬝ᵥ v := by
    intro v
    simp [prob, dotProduct, Complex.conj_mul']
  rw [h, star_mulVec, ← dotProduct_mulVec, mulVec_mulVec]

/-- For Hermitian `H₀`, `H₁`, the balance law of one step `ψ₁ = Uψ`: `‖ψ₁‖² + (τ/2)² ‖H₁ψ₁‖² = ‖ψ‖²
+ (τ/2)² ‖H₀ψ‖²`. -/
theorem balance_law (τ : ℝ) {H₀ H₁ : Matrix n n ℂ}
    (h₀ : H₀.IsHermitian) (h₁ : H₁.IsHermitian) (ψ : n → ℂ) :
    prob (step τ H₀ H₁ *ᵥ ψ) + (τ / 2) ^ 2 * prob (H₁ *ᵥ (step τ H₀ H₁ *ᵥ ψ))
      = prob ψ + (τ / 2) ^ 2 * prob (H₀ *ᵥ ψ) := by
  have key : ∀ H : Matrix n n ℂ, H.IsHermitian → ∀ φ : n → ℂ,
      (prob φ : ℂ) + ((τ : ℂ) / 2) ^ 2 * (prob (H *ᵥ φ) : ℂ)
        = star φ ⬝ᵥ (1 + ((τ : ℂ) / 2) ^ 2 • H ^ 2) *ᵥ φ := by
    intro H hH φ
    have h1 : (prob φ : ℂ) = star φ ⬝ᵥ φ := by
      simpa only [one_mulVec, conjTranspose_one, mul_one] using prob_mulVec 1 φ
    rw [prob_mulVec H, hH.eq, add_mulVec, one_mulVec, Matrix.smul_mulVec, dotProduct_add,
      dotProduct_smul, smul_eq_mul, pow_two H, h1]
  -- both sides are the squared norm of `(1 + iτH₁/2) ψ₁ = (1 - iτH₀/2) ψ`
  have e₁ := prob_mulVec (implicitFactor τ H₁) (step τ H₀ H₁ *ᵥ ψ)
  have e₀ := prob_mulVec (explicitFactor τ H₀) ψ
  rw [mulVec_mulVec, (step_wellDefined τ H₀ h₁).2, (factor_adjoint τ h₁).1,
    (factor_mul τ H₁).2, ← key H₁ h₁] at e₁
  rw [(factor_adjoint τ h₀).2, (factor_mul τ H₀).1, ← key H₀ h₀] at e₀
  apply Complex.ofReal_injective
  push_cast
  rw [← e₁, ← e₀]

/-- For Hermitian `H₀`, `H₁` and `τ ≠ 0` the step conserves the total probability of every state if
and only if `H₀² = H₁²`. -/
theorem norm_conserved_iff {τ : ℝ} (hτ : τ ≠ 0) {H₀ H₁ : Matrix n n ℂ}
    (h₀ : H₀.IsHermitian) (h₁ : H₁.IsHermitian) :
    (∀ ψ, prob (step τ H₀ H₁ *ᵥ ψ) = prob ψ) ↔ H₀ ^ 2 = H₁ ^ 2 := by
  rw [← step_unitary_iff hτ h₀ h₁, mem_unitaryGroup_iff', star_eq_conjTranspose]
  generalize step τ H₀ H₁ = U
  have h1 : ∀ φ : n → ℂ, (prob φ : ℂ) = star φ ⬝ᵥ φ := fun φ => by
    simpa only [one_mulVec, conjTranspose_one, mul_one] using prob_mulVec 1 φ
  constructor
  · intro h
    have q : ∀ φ : n → ℂ, star φ ⬝ᵥ (Uᴴ * U - 1) *ᵥ φ = 0 := fun φ => by
      rw [sub_mulVec, one_mulVec, dotProduct_sub, ← prob_mulVec, h, h1, sub_self]
    rw [← sub_eq_zero]
    generalize Uᴴ * U - 1 = A at q ⊢
    -- polarization: a vanishing quadratic form has vanishing matrix elements
    have b : ∀ x y : n → ℂ, star x ⬝ᵥ A *ᵥ y = 0 := by
      intro x y
      have p₁ := q (x + y)
      have p₂ := q (x + Complex.I • y)
      simp only [star_add, star_smul, mulVec_add, mulVec_smul, add_dotProduct, dotProduct_add,
        smul_dotProduct, dotProduct_smul, smul_eq_mul, Complex.star_def, Complex.conj_I]
        at p₁ p₂
      linear_combination (1 / 2) * p₁ - (Complex.I / 2) * p₂ - (1 / 2 - Complex.I / 2) * q x
        - (1 / 2 + Complex.I ^ 3 / 2) * q y
        + (star x ⬝ᵥ A *ᵥ y - star y ⬝ᵥ A *ᵥ x) / 2 * Complex.I_sq
    ext i j
    have hz : A *ᵥ Pi.single j 1 = 0 := dotProduct_star_self_eq_zero.1 (b _ _)
    simpa [Matrix.mulVec, dotProduct, Pi.single_apply] using congrFun hz i
  · intro h ψ
    apply Complex.ofReal_injective
    rw [prob_mulVec, h, one_mulVec, h1]

/-- For Hermitian `H₀`, `H₁` and `τ ≠ 0`, using the averaged Hamiltonian `(H₀ + H₁)/2` in both
factors gives a unitary step. -/
theorem averaged_step_unitary {τ : ℝ} (hτ : τ ≠ 0) {H₀ H₁ : Matrix n n ℂ}
    (h₀ : H₀.IsHermitian) (h₁ : H₁.IsHermitian) :
    step τ ((1 / 2 : ℂ) • (H₀ + H₁)) ((1 / 2 : ℂ) • (H₀ + H₁)) ∈ Matrix.unitaryGroup n ℂ := by
  have hs : star (1 / 2 : ℂ) = 1 / 2 := by
    apply Complex.ext <;> simp
  have h : ((1 / 2 : ℂ) • (H₀ + H₁)).IsHermitian := by
    unfold Matrix.IsHermitian
    rw [conjTranspose_smul, (h₀.add h₁).eq, hs]
  exact (step_unitary_iff hτ h h).2 rfl

/-- Two-level system, `τ ≠ 0`: the step from `σz` to `σx` is unitary, while the step from
`σz` to `σz + ε σx` is unitary exactly when `ε = 0`. -/
theorem two_level_witness {τ : ℝ} (hτ : τ ≠ 0) (ε : ℝ) :
    step τ σz σx ∈ Matrix.unitaryGroup (Fin 2) ℂ ∧
      (step τ σz (σz + (ε : ℂ) • σx) ∈ Matrix.unitaryGroup (Fin 2) ℂ ↔ ε = 0) := by
  have hz : σz.IsHermitian := by
    unfold Matrix.IsHermitian
    ext i j; fin_cases i <;> fin_cases j <;> simp [σz, conjTranspose_apply]
  have hx : σx.IsHermitian := by
    unfold Matrix.IsHermitian
    ext i j; fin_cases i <;> fin_cases j <;> simp [σx, conjTranspose_apply]
  have hd : (σz + (ε : ℂ) • σx).IsHermitian := by
    unfold Matrix.IsHermitian
    rw [conjTranspose_add, conjTranspose_smul, hz.eq, hx.eq, Complex.star_def,
      Complex.conj_ofReal]
  constructor
  · rw [step_unitary_iff hτ hz hx]
    ext i j
    fin_cases i <;> fin_cases j <;> simp [σz, σx, pow_two, Matrix.mul_apply, Fin.sum_univ_succ]
  · rw [step_unitary_iff hτ hz hd]
    constructor
    · intro h
      -- the upper left entry reads `1 = 1 + ε²`
      have h2 := congrFun (congrFun h 0) 0
      simpa [σz, σx, pow_two, Matrix.mul_apply, Fin.sum_univ_succ] using h2
    · rintro rfl
      simp

end

end TrapezoidalPropagator
```

```lean
#print axioms TrapezoidalPropagator.step_unitary_iff
#print axioms TrapezoidalPropagator.balance_law
#print axioms TrapezoidalPropagator.norm_conserved_iff
#print axioms TrapezoidalPropagator.averaged_step_unitary
```

```
'TrapezoidalPropagator.step_unitary_iff' depends on axioms: [propext, Classical.choice, Quot.sound]
'TrapezoidalPropagator.balance_law' depends on axioms: [propext, Classical.choice, Quot.sound]
'TrapezoidalPropagator.norm_conserved_iff' depends on axioms: [propext, Classical.choice, Quot.sound]
'TrapezoidalPropagator.averaged_step_unitary' depends on axioms: [propext, Classical.choice, Quot.sound]
```

## From matrices and norms to Lean objects

The index set is any finite type `n`, matrices are `Matrix n n ℂ` and states are functions `n → ℂ`, with no normalisation imposed. A single level is allowed, where the condition says that two real energies agree up to sign. The definitions `implicitFactor τ H`, `explicitFactor τ H`, `step τ H₀ H₁` and `prob ψ` are $P(H)$, $M(H)$, $U$ and $\|\psi\|^2$; the comments write $\psi_1$ for $\psi'$. The postfix `ᴴ` is the adjoint, `*ᵥ` applies a matrix to a vector, and `star x ⬝ᵥ A *ᵥ y` is $\langle x, Ay\rangle$. Mathlib's `⁻¹` returns zero on a singular matrix, a case that `step_wellDefined` rules out for Hermitian `H₁`.

The theorem `step_unitary_iff` says: for `hτ : τ ≠ 0` and Hermitian `H₀`, `H₁`, membership of the step in `Matrix.unitaryGroup n ℂ` is equivalent to `H₀ ^ 2 = H₁ ^ 2`. Under the same hypotheses `norm_conserved_iff` equates the latter with conservation of `prob` for all `ψ`. The identities `unitarity_defect` and `balance_law` hold for every real `τ`. The theorems `averaged_step_unitary` and `two_level_witness` are the special cases, both stated for nonzero `τ`.

The step matrix is a definition: the function $H(t)$, the exact propagator and the order of accuracy do not enter. The two Hamiltonians are fixed matrices independent of the state, so the equivalences say nothing directly about a mean-field Hamiltonian rebuilt from $\psi$. Unbounded operators, non-orthogonal bases with an overlap matrix, rounding and solver tolerances are not covered.

## How the lemmas build the equivalence

`factor_adjoint` proves the sign flip `hs` by comparing real and imaginary parts, pushes the adjoint through the sum, and obtains the second relation by taking the adjoint again. `factor_mul` needs no Hermiticity: `hc` is $(i\tau/2)^2 = -(\tau/2)^2$, `simp only` expands the products and `module` collects the terms.

In `step_wellDefined`, `he` writes $M_1P_1 = 1 + B^\dagger B$, and `hp` gets positive definiteness from the identity plus a positive semidefinite matrix. Then `det_mul` splits the determinant, `hd` makes $\det P_1$ invertible, and `mul_nonsing_inv` cancels $P_1P_1^{-1}$. Nothing is assumed about `H₀` here.

`unitarity_defect` follows the displayed chain: `hU'` is $U^\dagger M_1 = P_0$, `noncomm_ring` regroups the product, and `factor_mul` evaluates both terms. In `step_unitary_iff`, `hP` and `hM` state that $P_1$ and $M_1$ are invertible and `hc` that $(\tau/2)^2 \neq 0$. One chain of rewrites turns $UU^\dagger = 1$ into $P_1(UU^\dagger - 1)M_1 = 0$, substitutes the defect, and leaves the alternative that the scalar vanishes or the squares agree; `or_iff_right hc` discards the first.

`prob_mulVec` is $\|A\psi\|^2 = \langle\psi, A^\dagger A\psi\rangle$, stated in `ℂ`. In `balance_law`, `key` identifies $\|\phi\|^2 + (\tau/2)^2\|H\phi\|^2$ with the expectation of $1 + (\tau/2)^2H^2$, while `e₁` and `e₀` express the two sides as the same number $\|M_0\psi\|^2$.

`norm_conserved_iff` first replaces the condition on the squares by $U^\dagger U = 1$ through `step_unitary_iff` and `mem_unitaryGroup_iff'`, after which `U` is an arbitrary matrix. Then `q` is the vanishing quadratic form, `p₁` and `p₂` are its values at $x + y$ and $x + iy$, and the `linear_combination` carries the coefficients of the polarisation formula, with $\tfrac{1-i}{2}$ written once as `1 / 2 + Complex.I ^ 3 / 2`. Finally `hz` makes column `j` vanish.

`averaged_step_unitary` checks that $\bar H$ is Hermitian and closes the condition by `rfl`. `two_level_witness` compares the squares entry by entry over `Fin 2`, whose indices are 0 and 1; the entry $(0,0)$ gives $1 = 1 + \varepsilon^2$ and hence $\varepsilon = 0$.
